import Mathlib

/-!
# Eley–Rideal recombination of hydrogen atoms with thermal desorption

Hydrogen atoms strike xN independent, equivalent sites per unit area with constant flux xF. An atom sticks to an empty site with probability xs; at a filled site it abstracts the adsorbed atom, forming H₂, with probability xp. Adsorbed atoms desorb as atoms with rate constant xk. Nothing else changes site occupation. All parameters are positive.

With aS = xs+xp+xN·xk/xF, thS is the steady coverage, tauS the relaxation time, and thT the coverage at time xt, starting from xq. lossT is the net loss of gas atoms per incident atom at time xt. gS is the steady recombination probability (atoms leaving in molecules per incident atom), and PcS = xN·xk/(xs+xp) is the crossover flux.

In the activation-energy theorem, xk is instead the Arrhenius prefactor of the desorption rate constant kS = xk·exp(−xb·xE), with desorption energy xE and xb = 1/(k_B·T).
-/

open Real

namespace EleyRidealRecombinationOfHydrogenAtoms

/-- The coverage thT, which relaxes exponentially from xq to thS with time constant tauS, satisfies the site balance: xN times its time derivative equals the adsorption rate minus the abstraction and desorption rates, all per unit area. -/
theorem exponential_coverage_solves_site_balance (xs xp xN xF xk xt xq aS tauS thS thT : ℝ) (hxs : 0 < xs) (hxp : 0 < xp) (hxN : 0 < xN)
    (hxF : 0 < xF) (hxk : 0 < xk) (hxt : 0 < xt) (hxq : 0 < xq)
    (eaS : aS = xs + xp + xN * xk / xF) (etauS : tauS = xN / (aS * xF))
    (ethS : thS = xs / aS) (ethT : thT = thS + (xq - thS) * exp ((-xt) / tauS)) :
    xN * deriv (fun xt ↦ xs / (xs + xp + xN * xk / xF) + (xq - xs / (xs + xp + xN * xk / xF)) * exp ((-xt) / (xN / ((xs + xp + xN * xk / xF) * xF)))) xt = xs * xF * (1 - thT) - xp * xF * thT - xN * xk * thT := by
  subst ethT ethS etauS eaS
  have hder : HasDerivAt (fun xt ↦ xs / (xs + xp + xN * xk / xF) + (xq - xs / (xs + xp + xN * xk / xF)) * exp ((-xt) / (xN / ((xs + xp + xN * xk / xF) * xF)))) _ xt :=
    (((hasDerivAt_id' _).fun_neg.div_const (xN / ((xs + xp + xN * xk / xF) * xF))).exp.const_mul (xq - xs / (xs + xp + xN * xk / xF))).const_add (xs / (xs + xp + xN * xk / xF))
  rw [hder.deriv]
  field_simp
  ring

/-- During the exponential relaxation, the net loss of gas atoms per incident atom exceeds the number leaving in molecules per incident atom, 2·xp·thT, by xN/xF times the time derivative of the coverage. -/
theorem atom_loss_minus_recombination_eq_adsorption_gain (xs xp xN xF xk xt xq aS tauS thS thT lossT : ℝ) (hxs : 0 < xs) (hxp : 0 < xp)
    (hxN : 0 < xN) (hxF : 0 < xF) (hxk : 0 < xk) (hxt : 0 < xt) (hxq : 0 < xq)
    (eaS : aS = xs + xp + xN * xk / xF) (etauS : tauS = xN / (aS * xF))
    (ethS : thS = xs / aS) (ethT : thT = thS + (xq - thS) * exp ((-xt) / tauS))
    (elossT : lossT = 1 - (1 - xs) * (1 - thT) - (1 - xp) * thT - xN * xk * thT / xF) :
    lossT - 2 * xp * thT = xN / xF * deriv (fun xt ↦ xs / (xs + xp + xN * xk / xF) + (xq - xs / (xs + xp + xN * xk / xF)) * exp ((-xt) / (xN / ((xs + xp + xN * xk / xF) * xF)))) xt := by
  subst elossT ethT ethS etauS eaS
  have hder : HasDerivAt (fun xt ↦ xs / (xs + xp + xN * xk / xF) + (xq - xs / (xs + xp + xN * xk / xF)) * exp ((-xt) / (xN / ((xs + xp + xN * xk / xF) * xF)))) _ xt :=
    (((hasDerivAt_id' _).fun_neg.div_const (xN / ((xs + xp + xN * xk / xF) * xF))).exp.const_mul (xq - xs / (xs + xp + xN * xk / xF))).const_add (xs / (xs + xp + xN * xk / xF))
  rw [hder.deriv]
  field_simp
  ring

/-- At the steady coverage, the net loss of gas atoms per incident atom, that is, one minus the fractions returned by reflection from empty sites, reflection from filled sites and desorption, equals the recombination probability gS = 2·xs·xp/aS. -/
theorem steady_atom_loss_eq_recombination_probability (xs xp xN xF xk aS gS thS : ℝ) (hxs : 0 < xs) (hxp : 0 < xp) (hxN : 0 < xN)
    (hxF : 0 < xF) (hxk : 0 < xk) (eaS : aS = xs + xp + xN * xk / xF)
    (egS : gS = 2 * xs * xp / aS) (ethS : thS = xs / aS) :
    1 - (1 - xs) * (1 - thS) - (1 - xp) * thS - xN * xk * thS / xF = gS := by
  subst ethS egS eaS
  field_simp
  ring

/-- The derivative of the steady recombination probability with respect to the flux, at fixed desorption rate constant, is 2·xs·xp·xN·xk/((xs+xp)·xF + xN·xk)². -/
theorem recombination_probability_flux_derivative (xs xp xN xF xk : ℝ) (hxs : 0 < xs) (hxp : 0 < xp) (hxN : 0 < xN) (hxF : 0 < xF)
    (hxk : 0 < xk) :
    deriv (fun xF ↦ 2 * xs * xp / (xs + xp + xN * xk / xF)) xF = 2 * xs * xp * xN * xk / ((xs + xp) * xF + xN * xk) ^ 2 := by
  have hder : HasDerivAt (fun xF ↦ 2 * xs * xp / (xs + xp + xN * xk / xF)) _ xF :=
    (hasDerivAt_const _ (2 * xs * xp)).fun_div (((hasDerivAt_const _ (xN * xk)).fun_div (hasDerivAt_id' _) (by positivity)).const_add (xs + xp)) (by positivity)
  rw [hder.deriv]
  field_simp
  ring

/-- The logarithmic slope of the steady recombination probability with respect to the flux equals the fraction by which that probability falls short of the saturation value 2·xs·xp/(xs+xp). -/
theorem logarithmic_flux_slope_eq_shortfall_from_saturation (xs xp xN xF xk aS gS : ℝ) (hxs : 0 < xs) (hxp : 0 < xp) (hxN : 0 < xN) (hxF : 0 < xF)
    (hxk : 0 < xk) (eaS : aS = xs + xp + xN * xk / xF) (egS : gS = 2 * xs * xp / aS) :
    xF * deriv (fun xF ↦ 2 * xs * xp / (xs + xp + xN * xk / xF)) xF / gS = 1 - gS * (xs + xp) / (2 * xs * xp) := by
  subst egS eaS
  have hder : HasDerivAt (fun xF ↦ 2 * xs * xp / (xs + xp + xN * xk / xF)) _ xF :=
    (hasDerivAt_const _ (2 * xs * xp)).fun_div (((hasDerivAt_const _ (xN * xk)).fun_div (hasDerivAt_id' _) (by positivity)).const_add (xs + xp)) (by positivity)
  rw [hder.deriv]
  field_simp
  ring

/-- The steady rate of molecule production per unit area, half the recombination probability times the flux, has the reaction order (logarithmic slope) 1 + PcS/(xF + PcS) in the atomic flux. -/
theorem molecule_production_reaction_order_in_flux (xs xp xN xF xk PcS : ℝ) (hxs : 0 < xs) (hxp : 0 < xp) (hxN : 0 < xN) (hxF : 0 < xF)
    (hxk : 0 < xk) (ePcS : PcS = xN * xk / (xs + xp)) :
    xF * deriv (fun xF ↦ log (2 * xs * xp / (xs + xp + xN * xk / xF) * xF / 2)) xF = 1 + PcS / (xF + PcS) := by
  subst ePcS
  have hder : HasDerivAt (fun xF ↦ log (2 * xs * xp / (xs + xp + xN * xk / xF) * xF / 2)) _ xF :=
    ((((hasDerivAt_const _ (2 * xs * xp)).fun_div (((hasDerivAt_const _ (xN * xk)).fun_div (hasDerivAt_id' _) (by positivity)).const_add (xs + xp)) (by positivity)).fun_mul (hasDerivAt_id' _)).div_const 2).log (by positivity)
  rw [hder.deriv]
  field_simp
  ring

/-- With Arrhenius desorption and xs, xp, xN and xF held fixed, the apparent activation energy, minus the derivative of the logarithm of the steady recombination probability with respect to xb, equals −xE·xN·kS/((xs+xp)·xF + xN·kS). -/
theorem apparent_activation_energy_of_recombination (xs xp xN xF xk xE xb kS : ℝ) (hxs : 0 < xs) (hxp : 0 < xp) (hxN : 0 < xN) (hxF : 0 < xF)
    (hxk : 0 < xk) (hxE : 0 < xE) (hxb : 0 < xb) (ekS : kS = xk * exp ((-xb) * xE)) :
    -deriv (fun xb ↦ log (2 * xs * xp / (xs + xp + xN * (xk * exp ((-xb) * xE)) / xF))) xb = (-xE) * xN * kS / ((xs + xp) * xF + xN * kS) := by
  subst ekS
  have hder : HasDerivAt (fun xb ↦ log (2 * xs * xp / (xs + xp + xN * (xk * exp ((-xb) * xE)) / xF))) _ xb :=
    ((hasDerivAt_const _ (2 * xs * xp)).fun_div ((((((hasDerivAt_id' _).fun_neg.mul_const xE).exp.const_mul xk).const_mul xN).div_const xF).const_add (xs + xp)) (by positivity)).log (by positivity)
  rw [hder.deriv]
  field_simp
  ring

end EleyRidealRecombinationOfHydrogenAtoms
